import Mathlib

/-!
# Cu(I) yield from ring and disk currents

At a rotating ring-disk electrode, the disk consumes Cu(II) ions. A fraction xx of them takes up one electron each and leaves as dissolved Cu(I); the rest take up two electrons each and become metal. The ring captures a fraction N of the released Cu(I), the collection efficiency, and oxidizes it back to Cu(II), one electron per ion. Cu(I) does not react in solution and is absent from the bulk. The currents are magnitudes with the background subtracted. The symbol rr is the ring current divided by the product of N and the disk current. Counting electrons gives rr = xx/(2 − xx), and the yield expressed through the currents is 2·rr/(1 + rr).
-/

open Real

namespace CuIYieldFromRingAnd

/-- Inserting the current ratio xx/(2 − xx) into the yield formula 2·rr/(1 + rr) gives back the Cu(I) yield xx. -/
theorem yield_recovered_from_current_ratio (xx : ℝ) (hxx : 0 < xx) (hne : 1 + xx / (2 - xx) ≠ 0) (hne1 : 2 - xx ≠ 0) :
    2 * (xx / (2 - xx)) / (1 + xx / (2 - xx)) = xx := by
  field_simp
  ring

/-- For a positive current ratio rr, the derivative of the yield 2·rr/(1 + rr) with respect to rr, multiplied by rr, equals the yield times one minus half the yield. -/
theorem current_ratio_mul_deriv_yield (rr : ℝ) (hrr : 0 < rr) :
    rr * deriv (fun rr ↦ 2 * rr / (1 + rr)) rr = 2 * rr / (1 + rr) * (1 - rr / (1 + rr)) := by
  have hder : HasDerivAt (fun rr ↦ 2 * rr / (1 + rr)) _ rr :=
    ((hasDerivAt_id' _).const_mul 2).fun_div ((hasDerivAt_id' _).const_add 1) (by positivity)
  rw [hder.deriv]
  field_simp

end CuIYieldFromRingAnd
